import Mathlib

/-!
# Strain and force balance in a SiGe/Si:C superlattice on silicon

A flat, coherent superlattice of SiGe (layer 1) and Si:C (layer 2) lies on Si(001). With relaxed in-plane lattice parameters a₁ > a_s > a₂ (a_s for the substrate), the misfits are f = a₁/a_s − 1 and g = 1 − a₂/a_s. C11 and C12 are cubic elastic constants, and s is an equal biaxial in-plane strain. The stiffness of a layer is its biaxial modulus times its thickness; r is the stiffness of one Si:C layer over that of one SiGe layer, and q that of the whole film over that of the substrate. To first order in misfit, phi is the in-plane strain of the free-standing film relative to a_s. The common in-plane lattice parameter a of film and substrate gives x = a/a_s − 1. The factor t scales both misfits.
-/

open Real

namespace StrainAndForceBalanceInA

/-- For equal biaxial in-plane strain s and normal strain −2·C12·s/C11, the cubic elastic energy density equals (C11 + C12 − 2·C12²/C11)·s². -/
theorem biaxial_energy_density_with_relaxed_normal_strain (C11 C12 s : ℝ) (hC11 : 0 < C11) (hC12 : 0 < C12) (hs : 0 < s) :
    C11 * (2 * s ^ 2 + ((-2) * C12 * s / C11) ^ 2) / 2 + C12 * (s ^ 2 + 2 * s * ((-2) * C12 * s / C11)) = (C11 + C12 - 2 * C12 ^ 2 / C11) * s ^ 2 := by
  field_simp
  ring

/-- The derivative of the free-standing film strain (f − r·g)/(1 + r) with respect to the stiffness ratio r is −(f + g) at r = 0. -/
theorem free_film_strain_slope_at_zero_stiffness_ratio (f g : ℝ) (hf : 0 < f) (hg : 0 < g) :
    deriv (fun r ↦ (f - r * g) / (1 + r)) 0 = -(f + g) := by
  have hder : HasDerivAt (fun r ↦ (f - r * g) / (1 + r)) _ 0 :=
    (((hasDerivAt_id' _).mul_const g).const_sub f).fun_div ((hasDerivAt_id' _).const_add 1) (by positivity)
  rw [hder.deriv]
  ring

/-- With the misfits scaled to t·f and t·g, the stiffness ratio for zero film force at the substrate lattice parameter is f·(1 − t·g)/(g·(1 + t·f)). Its derivative with respect to t at t = 0 is −(f/g)·(f + g). -/
theorem balancing_stiffness_ratio_slope_at_zero_misfit_scale (f g : ℝ) (hf : 0 < f) (hg : 0 < g) (hne : g * (1 + 0 * f) ≠ 0) :
    deriv (fun t ↦ f * (1 - t * g) / (g * (1 + t * f))) 0 = (-(f / g)) * (f + g) := by
  have hder : HasDerivAt (fun t ↦ f * (1 - t * g) / (g * (1 + t * f))) _ 0 :=
    ((((hasDerivAt_id' _).mul_const g).const_sub 1).const_mul f).fun_div ((((hasDerivAt_id' _).mul_const f).const_add 1).const_mul g) (by positivity)
  rw [hder.deriv]
  field_simp
  ring

/-- The elastic energy per area of film and substrate, divided by the substrate stiffness, is x² + q/(1 + r)·((x − f)² + r·(x + g)²) to leading order in misfit. Its derivative with respect to the common strain x vanishes at x = phi·q/(1 + q). -/
theorem elastic_energy_stationary_at_common_strain (f g r q phi : ℝ) (hf : 0 < f) (hg : 0 < g) (hr : 0 < r) (hq : 0 < q)
    (ephi : phi = (f - r * g) / (1 + r)) :
    deriv (fun x ↦ x ^ 2 + q / (1 + r) * ((x - f) ^ 2 + r * (x + g) ^ 2)) (phi * q / (1 + q)) = 0 := by
  subst ephi
  have hder : HasDerivAt (fun x ↦ x ^ 2 + q / (1 + r) * ((x - f) ^ 2 + r * (x + g) ^ 2)) _ ((f - r * g) / (1 + r) * q / (1 + q)) :=
    ((hasDerivAt_id' _).fun_pow 2).fun_add (((((hasDerivAt_id' _).sub_const f).fun_pow 2).fun_add ((((hasDerivAt_id' _).add_const g).fun_pow 2).const_mul r)).const_mul (q / (1 + r)))
  rw [hder.deriv]
  field_simp
  ring

end StrainAndForceBalanceInA
